import Mathlib

/-!
# BCS mean-field theory: gap derivative of the grand potential and sensitivity of T_c to the coupling

Electrons in a uniform system attract with constant strength V within a shell |ξ| < ħω_D around the chemical potential, where the density of states per spin N₀ is constant. In mean-field theory, each pair of orbitals (k↑, −k↓) contributes −(2/β) ln cosh(βE/2) to the grand potential, with E = √(ξ² + Δ²), apart from terms independent of the gap Δ. Making the sum of these contributions plus Δ²/V stationary gives the gap equation. At weak coupling it yields the critical temperature k_BT_c = (2e^γ/π) ħω_D exp(−1/λ), with γ Euler's constant and ω_D the Debye frequency.

In the theorems, b is β = 1/(k_BT), Dl is the gap Δ, xi is the band energy ξ measured from the chemical potential, and u is the dimensionless coupling λ = N₀V.
-/

open Real

namespace BcsMeanFieldTheoryGapDerivative

/-- For β > 0 and Δ > 0, the derivative with respect to Δ of one orbital pair's contribution −(2/β) ln cosh(βE/2) to the grand potential is −Δ tanh(βE/2)/E, where E = √(ξ² + Δ²). -/
theorem pair_grand_potential_deriv_wrt_gap (b Dl xi : ℝ) (hb : 0 < b) (hDl : 0 < Dl) (hne : √(xi ^ 2 + Dl ^ 2) ≠ 0) :
    deriv (fun Dl ↦ (-2) / b * log (cosh (b * √(xi ^ 2 + Dl ^ 2) / 2))) Dl = (-Dl) * tanh (b * √(xi ^ 2 + Dl ^ 2) / 2) / √(xi ^ 2 + Dl ^ 2) := by
  have hder : HasDerivAt (fun Dl ↦ (-2) / b * log (cosh (b * √(xi ^ 2 + Dl ^ 2) / 2))) _ Dl :=
    (((((((hasDerivAt_id' _).fun_pow 2).const_add (xi ^ 2)).sqrt (by positivity)).const_mul b).div_const 2).cosh.log (by positivity)).const_mul ((-2) / b)
  rw [hder.deriv]
  simp only [Real.sinh_eq, Real.cosh_eq, Real.tanh_eq_sinh_div_cosh]
  field_simp
  ring

/-- For λ > 0, the factor f(λ) = exp(−1/λ) in the weak-coupling critical temperature has logarithmic sensitivity λ f′(λ)/f(λ) = 1/λ. -/
theorem tc_exponential_factor_log_sensitivity_eq_inv_coupling (u : ℝ) (hu : 0 < u) :
    u * deriv (fun u ↦ exp ((-1) / u)) u / exp ((-1) / u) = 1 / u := by
  have hder : HasDerivAt (fun u ↦ exp ((-1) / u)) _ u :=
    ((hasDerivAt_const _ (-1)).fun_div (hasDerivAt_id' _) (by positivity)).exp
  rw [hder.deriv]
  field_simp
  ring

end BcsMeanFieldTheoryGapDerivative
